import Mathlib

/-!
# Sensitivity of a standardised charge threshold to gain and mean input

An electron-multiplying register on a silicon image sensor receives a Poisson-distributed number of electrons with mean L. Each input electron independently produces an exponentially distributed output charge with mean g, the mean gain. Charge is counted in electrons and treated as continuous. The register adds no charge of its own, does not saturate, and is read without noise. The output charge then has mean g·L and standard deviation g·√(2·L). A comparator reports every output charge above the threshold x. The expression (x − g·L)/(g·√(2·L)) is the signed distance of this threshold from the mean output, in units of the standard deviation. Multiplying a derivative with respect to g or L by that same variable gives the derivative with respect to its natural logarithm.
-/

open Real

namespace SensitivityOfAStandardisedChargeThreshold

/-- At fixed threshold and mean input, the derivative of the standardised threshold distance with respect to the logarithm of the gain is minus the threshold divided by the standard deviation of the output. -/
theorem standardised_threshold_log_derivative_in_gain (x g L : ℝ) (hx : 0 < x) (hg : 0 < g) (hL : 0 < L) :
    g * deriv (fun g ↦ (x - g * L) / (g * √(2 * L))) g = (-x) / (g * √(2 * L)) := by
  have hder : HasDerivAt (fun g ↦ (x - g * L) / (g * √(2 * L))) _ g :=
    (((hasDerivAt_id' _).mul_const L).const_sub x).fun_div ((hasDerivAt_id' _).mul_const (√(2 * L))) (by positivity)
  rw [hder.deriv]
  field_simp
  ring

/-- At fixed threshold and gain, the derivative of the standardised threshold distance with respect to the logarithm of the mean input is minus the sum of threshold and mean output, divided by twice the standard deviation of the output. -/
theorem standardised_threshold_log_derivative_in_mean_input (x g L : ℝ) (hx : 0 < x) (hg : 0 < g) (hL : 0 < L) :
    L * deriv (fun L ↦ (x - g * L) / (g * √(2 * L))) L = (-(x + g * L)) / (2 * g * √(2 * L)) := by
  have hder : HasDerivAt (fun L ↦ (x - g * L) / (g * √(2 * L))) _ L :=
    (((hasDerivAt_id' _).const_mul g).const_sub x).fun_div ((((hasDerivAt_id' _).const_mul 2).sqrt (by positivity)).const_mul g) (by positivity)
  rw [hder.deriv]
  field_simp
  rw [Real.sq_sqrt (by positivity)]
  ring

end SensitivityOfAStandardisedChargeThreshold
